import Mathlib

/-!
# Wall profile of a cyclically etched via with depth lag

A round via is etched into a silicon wafer in cycles. Each cycle deepens the hole by one pitch and shifts the lower scallop edge inward by the constant distance w. The pitch at depth z below the mouth is p / (1 + b·z), where p is the pitch at the mouth and b > 0 is the coefficient of depth lag. The smooth line through the scallop edges is the wall line. Its inward displacement from the mouth edge, on one side of the hole, is taken as (w/p)·(z + b·z²/2), and its slope is the change of displacement per depth. The length t is the depth difference between two points of the wall line. The length q is the depth gained by a cycle that starts at depth z, with the pitch read at this upper edge.
-/

open Real

namespace WallProfileOfACyclicallyEtched

/-- The derivative of the inward wall displacement with respect to depth is w·(1 + b·z)/p at depth z. This is the tangent of the local taper angle, measured from the axis of the hole. -/
theorem wall_slope_at_depth (z b p w : ℝ) (hz : 0 < z) (hb : 0 < b) (hp : 0 < p) (hw : 0 < w) :
    deriv (fun z ↦ w / p * (z + b * z ^ 2 / 2)) z = w * (1 + b * z) / p := by
  have hder : HasDerivAt (fun z ↦ w / p * (z + b * z ^ 2 / 2)) _ z :=
    ((hasDerivAt_id' _).fun_add ((((hasDerivAt_id' _).fun_pow 2).const_mul b).div_const 2)).const_mul (w / p)
  rw [hder.deriv]
  ring

/-- The straight line between the wall points at depths z and z + t has the slope w·(1 + b·(z + t/2))/p, which is the slope of the wall line at the mid-depth z + t/2. -/
theorem chord_slope_eq_wall_slope_at_mid_depth (z t b p w : ℝ) (hz : 0 < z) (ht : 0 < t) (hb : 0 < b) (hp : 0 < p) (hw : 0 < w) :
    (w / p * (z + t + b * (z + t) ^ 2 / 2) - w / p * (z + b * z ^ 2 / 2)) / t = w * (1 + b * (z + t / 2)) / p := by
  field_simp
  ring

/-- If a cycle starts at depth z and gains the depth q = p/(1 + b·z), the quantity "depth + b·depth²/2" grows by p + b·q²/2 from the upper to the lower edge of the cycle. -/
theorem cycle_increment_with_pitch_read_at_upper_edge (z b p q : ℝ) (hz : 0 < z) (hb : 0 < b) (hp : 0 < p) (eq : q = p / (1 + b * z)) :
    z + q + b * (z + q) ^ 2 / 2 - z - b * z ^ 2 / 2 = p + b * q ^ 2 / 2 := by
  subst eq
  field_simp
  ring

end WallProfileOfACyclicallyEtched
